import Mathlib

/-!
# Sensitivity of the knee temperature in SrCl₂-doped KCl to doping and Schottky entropy

In KCl doped with SrCl₂, each Sr²⁺ ion on a K⁺ site carries one excess positive charge, balanced by vacancies. The crystal is in Schottky equilibrium with dilute, non-interacting defects, all Sr is dissolved on cation sites, and no other charged defects matter. The product of the cation and anion vacancy fractions is K = exp(ss − hh/(kk·T)) at temperature T. Here hh is the Schottky enthalpy per vacancy pair, kk the Boltzmann constant, and ss the Schottky entropy per vacancy pair divided by kk; hh and ss do not depend on temperature. With c the fraction of cation sites occupied by Sr, ll = ln(1/c) = −ln c. The knee temperature T*, which marks the crossover between intrinsic and extrinsic behaviour, is defined by K = c², so T* = hh/(kk·(ss + 2·ll)).
-/

open Real

namespace SensitivityOfTheKneeTemperatureIn

/-- The derivative of the knee temperature T* with respect to ln c, at fixed Schottky enthalpy and entropy, is 2·kk·T*²/hh. -/
theorem deriv_knee_temperature_wrt_log_dopant_fraction (hh ss kk ll : ℝ) (hhh : 0 < hh) (hss : 0 < ss) (hkk : 0 < kk) (hll : 0 < ll) :
    -deriv (fun ll ↦ hh / (kk * (ss + 2 * ll))) ll = 2 * kk * (hh / (kk * (ss + 2 * ll))) ^ 2 / hh := by
  have hder : HasDerivAt (fun ll ↦ hh / (kk * (ss + 2 * ll))) _ ll :=
    (hasDerivAt_const _ hh).fun_div ((((hasDerivAt_id' _).const_mul 2).const_add ss).const_mul kk) (by positivity)
  rw [hder.deriv]
  field_simp
  ring

/-- The derivative of the knee temperature T* with respect to the Schottky entropy kk·ss, at fixed Schottky enthalpy and dopant fraction, is −T*²/hh. -/
theorem deriv_knee_temperature_wrt_schottky_entropy (hh ss kk ll : ℝ) (hhh : 0 < hh) (hss : 0 < ss) (hkk : 0 < kk) (hll : 0 < ll) :
    deriv (fun ss ↦ hh / (kk * ss + 2 * kk * ll)) ss / kk = (-(hh / (kk * ss + 2 * kk * ll)) ^ 2) / hh := by
  have hder : HasDerivAt (fun ss ↦ hh / (kk * ss + 2 * kk * ll)) _ ss :=
    (hasDerivAt_const _ hh).fun_div (((hasDerivAt_id' _).const_mul kk).add_const (2 * kk * ll)) (by positivity)
  rw [hder.deriv]
  field_simp
  ring

end SensitivityOfTheKneeTemperatureIn
